import Mathlib

/-!
# Stabilisation and net consumption in the reaction of silylene with disilane

Silylene and disilane associate to an energised trisilane adduct, Si₃H₈*, with the rate coefficient kc, which counts every adduct formed. The adduct has three first-order fates: exit to SiH₄ + SiH₃SiH at the rate ka, return to SiH₂ + Si₂H₆ at the rate kb, and stabilisation to Si₃H₈ by collision with the bath gas at the rate w. All four quantities are positive. The premises are that all adducts share the same constants, that one stabilising collision ends both unimolecular channels, and that neither stabilised trisilane nor the exit products react back. With a steady adduct population, the effective coefficient for forming stabilised trisilane is kc·w/(w + ka + kb), and that for net consumption of silylene by disilane is kc·(w + ka)/(w + ka + kb).
-/

open Real

namespace StabilisationAndNetConsumptionInThe

/-- When the stabilisation rate w equals ka + kb, the effective coefficient for forming stabilised trisilane is half the association coefficient kc. -/
theorem stabilisation_coefficient_eq_half_association_coefficient (kc ka kb : ℝ) (hkc : 0 < kc) (hka : 0 < ka) (hkb : 0 < kb) :
    kc * (ka + kb) / (ka + kb + ka + kb) = kc / 2 := by
  field_simp
  ring

/-- The derivative of the net silylene consumption coefficient with respect to the stabilisation rate w, at constant kc, ka and kb, is kc·kb/(w + ka + kb)². -/
theorem deriv_net_coefficient_wrt_stabilisation_rate (kc ka kb w : ℝ) (hkc : 0 < kc) (hka : 0 < ka) (hkb : 0 < kb) (hw : 0 < w) :
    deriv (fun w ↦ kc * (w + ka) / (w + ka + kb)) w = kc * kb / (w + ka + kb) ^ 2 := by
  have hder : HasDerivAt (fun w ↦ kc * (w + ka) / (w + ka + kb)) _ w :=
    (((hasDerivAt_id' _).add_const ka).const_mul kc).fun_div (((hasDerivAt_id' _).add_const ka).add_const kb) (by positivity)
  rw [hder.deriv]
  ring

end StabilisationAndNetConsumptionInThe
